import Mathlib

/-!
# Effective oxide breakdown area of a transistor under drain bias

An n-channel transistor is held at constant gate and drain voltages. Its channel is gradual, inverted throughout and obeys square-law transport. Independent breakdown spots form in the gate oxide at a rate per unit area proportional to exp(gg·uu), where uu is the local gate overdrive (gate voltage minus threshold voltage minus channel potential) and gg is a positive constant, an inverse voltage. The overdrive falls from ua at the source to ua − vd at the drain, vd being the drain-source voltage. The effective breakdown area, as a fraction of the gate area, is the channel average of exp(gg·(uu − ua)), which is proportional to the integral of uu·exp(gg·(uu − ua)) over uu. With hh = gg·vd/2, its relative correction for the curvature of the overdrive profile is proportional to Λ = coth hh − 1/hh = (hh·cosh hh − sinh hh)/(hh·sinh hh).
-/

open Real

namespace EffectiveOxideBreakdownAreaOfA

/-- Half the difference between the squared overdrives at source and drain equals ua·vd − vd²/2, the voltage factor of the square-law drain current. -/
theorem half_difference_of_squared_overdrives (ua vd : ℝ) (hua : 0 < ua) (hvd : 0 < vd) :
    (ua ^ 2 - (ua - vd) ^ 2) / 2 = ua * vd - vd ^ 2 / 2 := by
  ring

/-- The derivative of (gg·uu − 1)·exp(gg·(uu − ua)) with respect to the local overdrive uu is gg² times uu·exp(gg·(uu − ua)), the integrand of the effective area. -/
theorem deriv_of_area_integral_primitive (ua gg uu : ℝ) (hua : 0 < ua) (hgg : 0 < gg) (huu : 0 < uu) :
    deriv (fun uu ↦ (gg * uu - 1) * exp (gg * (uu - ua))) uu = gg ^ 2 * uu * exp (gg * (uu - ua)) := by
  have hder : HasDerivAt (fun uu ↦ (gg * uu - 1) * exp (gg * (uu - ua))) _ uu :=
    (((hasDerivAt_id' _).const_mul gg).sub_const 1).fun_mul (((hasDerivAt_id' _).sub_const ua).const_mul gg).exp
  rw [hder.deriv]
  ring

/-- For hh > 0, the numerator hh·cosh hh − sinh hh of the curvature factor Λ has the derivative hh·sinh hh with respect to hh. -/
theorem deriv_of_curvature_factor_numerator (hh : ℝ) (hhh : 0 < hh) :
    deriv (fun hh ↦ hh * cosh hh - sinh hh) hh = hh * sinh hh := by
  have hder : HasDerivAt (fun hh ↦ hh * cosh hh - sinh hh) _ hh :=
    ((hasDerivAt_id' _).fun_mul (hasDerivAt_id' _).cosh).fun_sub (hasDerivAt_id' _).sinh
  rw [hder.deriv]
  ring

/-- For hh > 0, the difference between hh²·sinh hh/3 and the numerator hh·cosh hh − sinh hh of the curvature factor Λ has a derivative with respect to hh equal to hh/3 times that numerator. -/
theorem deriv_of_curvature_bound_gap (hh : ℝ) (hhh : 0 < hh) :
    deriv (fun hh ↦ hh ^ 2 * sinh hh / 3 - (hh * cosh hh - sinh hh)) hh = hh * (hh * cosh hh - sinh hh) / 3 := by
  have hder : HasDerivAt (fun hh ↦ hh ^ 2 * sinh hh / 3 - (hh * cosh hh - sinh hh)) _ hh :=
    ((((hasDerivAt_id' _).fun_pow 2).fun_mul (hasDerivAt_id' _).sinh).div_const 3).fun_sub (((hasDerivAt_id' _).fun_mul (hasDerivAt_id' _).cosh).fun_sub (hasDerivAt_id' _).sinh)
  rw [hder.deriv]
  ring

end EffectiveOxideBreakdownAreaOfA
